import Mathlib

/-!
# Forward broadening of an electron beam in a resist film: two derivatives

An electron beam enters a resist film at normal incidence and spreads by elastic scattering. Deflections are small, independent and of random azimuth; energy loss and backscattering are neglected. The scattering power Ta is the mean-square polar deflection angle gained per unit depth, taken as constant through the film.

For a screened Coulomb potential in the first Born approximation, the scattering power contains the factor L(u) = ln(1 + u) − u/(1 + u). Here u = (θm/θs)², where θm is the largest deflection angle counted and θs is the screening angle.

A parallel incident beam has rms radius b, and its starting positions are independent of the later deflections. At the bottom of a film of thickness t, its total rms radius is W = √(b² + Ta·t³/3). In the theorems, log is the natural logarithm.
-/

open Real

namespace ForwardBroadeningOfAnElectronBeam

/-- For u > 0, the factor L(u) = ln(1 + u) − u/(1 + u) in the scattering power has the derivative dL/du = u/(1 + u)². -/
theorem deriv_screened_coulomb_log_factor (u : ℝ) (hu : 0 < u) :
    deriv (fun u ↦ log (1 + u) - u / (1 + u)) u = u / (1 + u) ^ 2 := by
  have hder : HasDerivAt (fun u ↦ log (1 + u) - u / (1 + u)) _ u :=
    (((hasDerivAt_id' _).const_add 1).log (by positivity)).fun_sub ((hasDerivAt_id' _).fun_div ((hasDerivAt_id' _).const_add 1) (by positivity))
  rw [hder.deriv]
  field_simp
  ring

/-- For positive Ta, t and b, the local exponent t·d(ln W)/dt of the total rms radius, taken at fixed Ta and b, equals 3/2 times the share of scattering in the mean-square radius, (Ta·t³/3)/(b² + Ta·t³/3). -/
theorem local_thickness_exponent_of_total_rms_radius (Ta t b : ℝ) (hTa : 0 < Ta) (ht : 0 < t) (hb : 0 < b) :
    t * deriv (fun t ↦ log (√(b ^ 2 + Ta * t ^ 3 / 3))) t = 3 / 2 * (Ta * t ^ 3 / 3) / (b ^ 2 + Ta * t ^ 3 / 3) := by
  have hder : HasDerivAt (fun t ↦ log (√(b ^ 2 + Ta * t ^ 3 / 3))) _ t :=
    ((((((hasDerivAt_id' _).fun_pow 3).const_mul Ta).div_const 3).const_add (b ^ 2)).sqrt (by positivity)).log (by positivity)
  rw [hder.deriv]
  field_simp
  rw [Real.sq_sqrt (by positivity)]
  ring

end ForwardBroadeningOfAnElectronBeam
